import Mathlib

/-!
# Raman amplification in a waveguide with linear loss and pump depletion

A continuous pump and a continuous signal of lower frequency travel in the same direction through a silicon waveguide. Each stimulated Raman event turns one pump photon into one signal photon. Spontaneous scattering, further Raman orders, free-carrier absorption and multiphoton absorption are left out.

At the input, z = 0, the pump power is p and the signal power is s. k is the Raman gain coefficient divided by the effective area, and q is the pump frequency divided by the signal frequency. The linear power loss coefficients are a for the signal and b for the pump; with pump depletion, both equal a.

sigu is the signal power at distance z for an undepleted pump. With depletion, pumpz and sigz are the pump and signal powers at z, rz is the ratio of signal to pump photon flux there, and ptot = p + q s.
-/

open Real

namespace RamanAmplificationInAWaveguideWith

/-- The signal power sigu changes with distance z at the rate (k p exp(−b z) − a) sigu. This is the signal equation with Raman gain from a pump of power p exp(−b z) and with linear signal loss a. -/
theorem undepleted_signal_power_satisfies_gain_loss_equation (z p s k a b sigu : ℝ) (hz : 0 < z) (hp : 0 < p) (hs : 0 < s) (hk : 0 < k) (ha : 0 < a)
    (hb : 0 < b) (esigu : sigu = s * exp (k * p * (1 - exp ((-b) * z)) / b - a * z)) :
    deriv (fun z ↦ s * exp (k * p * (1 - exp ((-b) * z)) / b - a * z)) z = (k * p * exp ((-b) * z) - a) * sigu := by
  subst esigu
  have hder : HasDerivAt (fun z ↦ s * exp (k * p * (1 - exp ((-b) * z)) / b - a * z)) _ z :=
    ((((((hasDerivAt_id' _).const_mul (-b)).exp.const_sub 1).const_mul (k * p)).div_const b).fun_sub ((hasDerivAt_id' _).const_mul a)).exp.const_mul s
  rw [hder.deriv]
  field_simp

/-- For equal losses, the closed-form signal power with pump depletion satisfies the signal power equation: its derivative with respect to z is the Raman gain k pumpz sigz minus the linear loss a sigz. -/
theorem depleted_signal_power_satisfies_raman_equation (z p s q k a ptot rz pumpz sigz : ℝ) (hz : 0 < z) (hp : 0 < p) (hs : 0 < s) (hq : 0 < q)
    (hk : 0 < k) (ha : 0 < a) (eptot : ptot = p + q * s)
    (erz : rz = q * s / p * exp (k * ptot * (1 - exp ((-a) * z)) / a))
    (epumpz : pumpz = ptot * exp ((-a) * z) / (1 + rz))
    (esigz : sigz = ptot * exp ((-a) * z) * rz / (q * (1 + rz))) :
    deriv (fun z ↦ (p + q * s) * exp ((-a) * z) * (q * s / p * exp (k * (p + q * s) * (1 - exp ((-a) * z)) / a)) / (q * (1 + q * s / p * exp (k * (p + q * s) * (1 - exp ((-a) * z)) / a)))) z = k * pumpz * sigz - a * sigz := by
  subst esigz epumpz erz eptot
  have hder : HasDerivAt (fun z ↦ (p + q * s) * exp ((-a) * z) * (q * s / p * exp (k * (p + q * s) * (1 - exp ((-a) * z)) / a)) / (q * (1 + q * s / p * exp (k * (p + q * s) * (1 - exp ((-a) * z)) / a)))) _ z :=
    ((((hasDerivAt_id' _).const_mul (-a)).exp.const_mul (p + q * s)).fun_mul ((((((hasDerivAt_id' _).const_mul (-a)).exp.const_sub 1).const_mul (k * (p + q * s))).div_const a).exp.const_mul (q * s / p))).fun_div ((((((((hasDerivAt_id' _).const_mul (-a)).exp.const_sub 1).const_mul (k * (p + q * s))).div_const a).exp.const_mul (q * s / p)).const_add 1).const_mul q) (by positivity)
  rw [hder.deriv]
  field_simp
  ring

/-- For equal losses, the closed-form pump power with depletion satisfies the pump power equation: its derivative with respect to z is −q k pumpz sigz from Raman conversion minus the linear loss a pumpz. -/
theorem depleted_pump_power_satisfies_raman_equation (z p s q k a ptot rz pumpz sigz : ℝ) (hz : 0 < z) (hp : 0 < p) (hs : 0 < s) (hq : 0 < q)
    (hk : 0 < k) (ha : 0 < a) (eptot : ptot = p + q * s)
    (erz : rz = q * s / p * exp (k * ptot * (1 - exp ((-a) * z)) / a))
    (epumpz : pumpz = ptot * exp ((-a) * z) / (1 + rz))
    (esigz : sigz = ptot * exp ((-a) * z) * rz / (q * (1 + rz))) :
    deriv (fun z ↦ (p + q * s) * exp ((-a) * z) / (1 + q * s / p * exp (k * (p + q * s) * (1 - exp ((-a) * z)) / a))) z = (-q) * k * pumpz * sigz - a * pumpz := by
  subst esigz epumpz erz eptot
  have hder : HasDerivAt (fun z ↦ (p + q * s) * exp ((-a) * z) / (1 + q * s / p * exp (k * (p + q * s) * (1 - exp ((-a) * z)) / a))) _ z :=
    (((hasDerivAt_id' _).const_mul (-a)).exp.const_mul (p + q * s)).fun_div (((((((hasDerivAt_id' _).const_mul (-a)).exp.const_sub 1).const_mul (k * (p + q * s))).div_const a).exp.const_mul (q * s / p)).const_add 1) (by positivity)
  rw [hder.deriv]
  field_simp
  ring

end RamanAmplificationInAWaveguideWith
